import Mathlib

/-!
# Density of recombining oxygen atoms in a deep cylindrical hole

Oxygen atoms enter a cylindrical hole through its mouth and recombine on its wall and flat floor. They collide only with surfaces, leave them diffusely, and are lost at each hit with the same small probability r; other losses are neglected. The density is taken as steady and uniform over each cross-section, and its transport along the hole as diffusion. K = √(3r), A is the length of the hole divided by its diameter, and x is the distance from the floor divided by the diameter. In this model, the density at x divided by the density at the floor is cosh(K·x) + (K/4)·sinh(K·x). The mouth lies at x = A.
-/

open Real

namespace DensityOfRecombiningOxygenAtomsIn

/-- The derivative of the relative atom density cosh(K·x) + (K/4)·sinh(K·x) with respect to x equals K²/4 at the floor. -/
theorem relative_density_slope_at_floor (K : ℝ) (hK : 0 < K) :
    deriv (fun x ↦ cosh (K * x) + K / 4 * sinh (K * x)) 0 = K ^ 2 / 4 := by
  have hder : HasDerivAt (fun x ↦ cosh (K * x) + K / 4 * sinh (K * x)) _ 0 :=
    ((hasDerivAt_id' _).const_mul K).cosh.fun_add (((hasDerivAt_id' _).const_mul K).sinh.const_mul (K / 4))
  rw [hder.deriv]
  simp
  ring

/-- The ratio of the atom density at the mouth to that at the floor is the sum of a growing and a decaying exponential in K·A, with the coefficients (1 + K/4)/2 and (1 − K/4)/2. -/
theorem mouth_to_floor_density_ratio_eq_sum_of_exponentials (K A : ℝ) (hK : 0 < K) (hA : 0 < A) :
    cosh (K * A) + K / 4 * sinh (K * A) = (1 + K / 4) * exp (K * A) / 2 + (1 - K / 4) * exp ((-K) * A) / 2 := by
  simp only [Real.sinh_eq, Real.cosh_eq, Real.tanh_eq_sinh_div_cosh]
  field_simp
  ring

end DensityOfRecombiningOxygenAtomsIn
